import Mathlib

/-!
# Electrostatic spring softening of a piston micromirror

A rigid conducting plate of area As hangs on linear springs of total constant k, parallel to a fixed electrode. The vacuum gap at rest is g, the field in it is uniform, and e0 is the permittivity ε₀. A source holds the voltage constant; Vsq is its square. The displacement z counts towards the electrode, so the capacitance is e0·As/(g − z).

An equilibrium displacement is called x, and y is the departure from it, z = x + y. Balancing spring force and attraction gives the squared voltage along the equilibrium path, V²(x) = 2kx(g − x)²/(e0·As). With the voltage held at this value, the attraction is kx(g − x)²/(g − z)² and the potential is U(z) = kz²/2 − kx(g − x)²/(g − z). The small-signal stiffness is the restoring force per unit y as y → 0. The theorems take x, y and z positive.
-/

open Real

namespace ElectrostaticSpringSofteningOfAPiston

/-- The force at fixed voltage, Vsq/2 times the derivative of the capacitance with respect to z, equals e0·As·Vsq/(2(g − z)²). -/
theorem electrostatic_force_at_fixed_voltage (As e0 Vsq g z : ℝ) (hAs : 0 < As) (he0 : 0 < e0) (hVsq : 0 < Vsq) (hg : 0 < g)
    (hz : 0 < z) (hne : g - z ≠ 0) (hne1 : 2 * (g - z) ^ 2 ≠ 0) :
    Vsq / 2 * deriv (fun z ↦ e0 * As / (g - z)) z = e0 * As * Vsq / (2 * (g - z) ^ 2) := by
  have hder : HasDerivAt (fun z ↦ e0 * As / (g - z)) _ z :=
    (hasDerivAt_const _ (e0 * As)).fun_div ((hasDerivAt_id' _).const_sub g) hne
  rw [hder.deriv]
  field_simp
  ring

/-- The derivative of the squared equilibrium voltage with respect to x is 2k(g − x)(g − 3x)/(e0·As). -/
theorem slope_of_squared_voltage_along_path (k As e0 g x : ℝ) (hk : 0 < k) (hAs : 0 < As) (he0 : 0 < e0) (hg : 0 < g) (hx : 0 < x) :
    deriv (fun x ↦ 2 * k * x * (g - x) ^ 2 / (e0 * As)) x = 2 * k * (g - x) * (g - 3 * x) / (e0 * As) := by
  have hder : HasDerivAt (fun x ↦ 2 * k * x * (g - x) ^ 2 / (e0 * As)) _ x :=
    (((hasDerivAt_id' _).const_mul (2 * k)).fun_mul (((hasDerivAt_id' _).const_sub g).fun_pow 2)).div_const (e0 * As)
  rw [hder.deriv]
  ring

/-- At x = g/3, the pull-in point, the squared equilibrium voltage equals 8kg³/(27·e0·As). -/
theorem squared_voltage_at_one_third_of_gap (k As e0 g : ℝ) (hk : 0 < k) (hAs : 0 < As) (he0 : 0 < e0) (hg : 0 < g) :
    2 * k * (g / 3) * (g - g / 3) ^ 2 / (e0 * As) = 8 * k * g ^ 3 / (27 * e0 * As) := by
  ring

/-- At the voltage of the equilibrium x, the net force at x + y is exactly the linear term −k(g − 3x)/(g − x)·y plus the remainder kxη²(3 − 2η)/(1 − η)², where η = y/(g − x). -/
theorem net_force_splits_into_linear_term_and_remainder (k g x y : ℝ) (hk : 0 < k) (hg : 0 < g) (hx : 0 < x) (hy : 0 < y)
    (hne : (g - x - y) ^ 2 ≠ 0) (hne1 : g - x ≠ 0) (hne2 : (1 - y / (g - x)) ^ 2 ≠ 0) :
    (-k) * (x + y) + k * x * (g - x) ^ 2 / (g - x - y) ^ 2 = (-k) * (g - 3 * x) / (g - x) * y + k * x * (y / (g - x)) ^ 2 * (3 - 2 * y / (g - x)) / (1 - y / (g - x)) ^ 2 := by
  grind

/-- The ratio (g − 3x)/(g − x) of the small-signal stiffness to k has the derivative −2g/(g − x)² with respect to x. -/
theorem derivative_of_stiffness_ratio (g x : ℝ) (hg : 0 < g) (hx : 0 < x) (hne : g - x ≠ 0) (hne1 : (g - x) ^ 2 ≠ 0) :
    deriv (fun x ↦ (g - 3 * x) / (g - x)) x = (-2) * g / (g - x) ^ 2 := by
  have hder : HasDerivAt (fun x ↦ (g - 3 * x) / (g - x)) _ x :=
    (((hasDerivAt_id' _).const_mul 3).const_sub g).fun_div ((hasDerivAt_id' _).const_sub g) hne
  rw [hder.deriv]
  ring

/-- At the voltage of the equilibrium x, the potential difference U(x + y) − U(x) equals (ky²/2)·(g − 3x − y)/(g − x − y). -/
theorem potential_difference_from_equilibrium (k g x y : ℝ) (hk : 0 < k) (hg : 0 < g) (hx : 0 < x) (hy : 0 < y) (hne : g - x - y ≠ 0) :
    k * (x + y) ^ 2 / 2 - k * x * (g - x) ^ 2 / (g - x - y) - k * x ^ 2 / 2 + k * x * (g - x) = k * y ^ 2 / 2 * (g - 3 * x - y) / (g - x - y) := by
  field_simp
  ring

/-- The derivative of the squared equilibrium voltage with respect to x, multiplied by e0·As/(2(g − x)²), equals the small-signal stiffness k(g − 3x)/(g − x). -/
theorem stiffness_from_slope_of_path (k As e0 g x : ℝ) (hk : 0 < k) (hAs : 0 < As) (he0 : 0 < e0) (hg : 0 < g) (hx : 0 < x)
    (hne : 2 * (g - x) ^ 2 ≠ 0) (hne1 : g - x ≠ 0) :
    e0 * As / (2 * (g - x) ^ 2) * deriv (fun x ↦ 2 * k * x * (g - x) ^ 2 / (e0 * As)) x = k * (g - 3 * x) / (g - x) := by
  have hder : HasDerivAt (fun x ↦ 2 * k * x * (g - x) ^ 2 / (e0 * As)) _ x :=
    (((hasDerivAt_id' _).const_mul (2 * k)).fun_mul (((hasDerivAt_id' _).const_sub g).fun_pow 2)).div_const (e0 * As)
  rw [hder.deriv]
  field_simp
  ring

end ElectrostaticSpringSofteningOfAPiston
